import Mathlib

/-!
# The Brazovskii transition: the Gaussian bound on the free energy

A real field φ in a three-dimensional volume V at temperature T has the energy H = (V/2)Σ(r+ε_q)|φ_q|² + (u/4)∫φ⁴d³x, with ε_q = c(|q|−q₀)², control parameter r and positive u, c, q₀. Its free energy density is bounded above using a Gaussian trial weight with mean 2A·cos(q₀z) and mode variances kT/[V(tau+ε_q)], where tau > 0 is the gap and k is Boltzmann's constant. In the thin-shell approximation (fluctuations concentrated near |q| = q₀), the local variance is Sv = a/(3u√tau), with a = 3u·kT·q₀²/(2π√c).

The bound, taken as given, is f = f₀ + (r−tau)Sv/2 + rA² + (3/2)uA⁴ + 3uA²Sv + (3/4)uSv², where f₀ = a√tau/(3u) is the trial free energy density up to a constant. F, or Fv, denotes 3u·f, and M = 3uA². Mt is the M that solves the gap equation tau = r + a/√tau + 2M for given tau.
-/

open Real

namespace TheBrazovskiiTransitionTheGaussianBound

/-- The derivative of the trial free energy density f₀ = a√tau/(3u) with respect to the gap tau is half the local variance Sv. -/
theorem trial_free_energy_gap_derivative_eq_half_variance (a u tau Sv : ℝ) (ha : 0 < a) (hu : 0 < u) (htau : 0 < tau)
    (eSv : Sv = a / (3 * u * √tau)) :
    deriv (fun tau ↦ a * √tau / (3 * u)) tau = Sv / 2 := by
  subst eSv
  have hder : HasDerivAt (fun tau ↦ a * √tau / (3 * u)) _ tau :=
    (((hasDerivAt_id' _).sqrt (by positivity)).const_mul a).div_const (3 * u)
  rw [hder.deriv]
  ring

/-- With the thin-shell variance inserted, 3u times the bound f equals F = a√tau/2 + ra/(2√tau) + a²/(4·tau) + (r + a/√tau)M + M²/2, where M = 3uA². -/
theorem scaled_bound_in_terms_of_gap_and_amplitude (a u A tau r Sv : ℝ) (ha : 0 < a) (hu : 0 < u) (hA : 0 < A) (htau : 0 < tau)
    (eSv : Sv = a / (3 * u * √tau)) :
    a * √tau + 3 * u * ((r - tau) * Sv / 2 + r * A ^ 2 + 3 * u * A ^ 4 / 2 + 3 * u * A ^ 2 * Sv + 3 * u * Sv ^ 2 / 4) = a * √tau / 2 + r * a / (2 * √tau) + a ^ 2 / (4 * tau) + (r + a / √tau) * (3 * u * A ^ 2) + (3 * u * A ^ 2) ^ 2 / 2 := by
  subst eSv
  grind

/-- At fixed r and fixed M > 0, the derivative of the scaled bound F with respect to the gap tau is a/(4(√tau)³) times (tau − r − a/√tau − 2M). -/
theorem scaled_bound_gap_derivative (a M tau r : ℝ) (ha : 0 < a) (hM : 0 < M) (htau : 0 < tau) :
    deriv (fun tau ↦ a * √tau / 2 + r * a / (2 * √tau) + a ^ 2 / (4 * tau) + (r + a / √tau) * M + M ^ 2 / 2) tau = a / (4 * (√tau) ^ 3) * (tau - r - a / √tau - 2 * M) := by
  have hder : HasDerivAt (fun tau ↦ a * √tau / 2 + r * a / (2 * √tau) + a ^ 2 / (4 * tau) + (r + a / √tau) * M + M ^ 2 / 2) _ tau :=
    (((((((hasDerivAt_id' _).sqrt (by positivity)).const_mul a).div_const 2).fun_add ((hasDerivAt_const _ (r * a)).fun_div (((hasDerivAt_id' _).sqrt (by positivity)).const_mul 2) (by positivity))).fun_add ((hasDerivAt_const _ (a ^ 2)).fun_div ((hasDerivAt_id' _).const_mul 4) (by positivity))).fun_add ((((hasDerivAt_const _ a).fun_div ((hasDerivAt_id' _).sqrt (by positivity)) (by positivity)).const_add r).mul_const M)).add_const (M ^ 2 / 2)
  rw [hder.deriv]
  grind

/-- For M > 0, the scaled bound Fv can be written as a√tau/2 + (r + a/√tau + 2M)²/4 − M²/2 − r²/4. -/
theorem scaled_bound_completed_square (a M tau r Fv : ℝ) (ha : 0 < a) (hM : 0 < M) (htau : 0 < tau)
    (eFv : Fv = a * √tau / 2 + r * a / (2 * √tau) + a ^ 2 / (4 * tau) + (r + a / √tau) * M + M ^ 2 / 2) :
    Fv = a * √tau / 2 + (r + a / √tau + 2 * M) ^ 2 / 4 - M ^ 2 / 2 - r ^ 2 / 4 := by
  subst eFv
  grind

end TheBrazovskiiTransitionTheGaussianBound
